import Mathlib

/-!
# Absorber and photon flux profiles in a photobleaching film

Ultraviolet light enters an indium nitrate precursor film at normal incidence and converts immobile absorbing complexes. The products and the rest of the film are transparent, the thickness is constant, no light returns from the back face, and conversion requires light.

The constants are the absorption cross-section ss (for natural exponentials), the quantum yield qq (absorbers converted per absorbed photon), the photon flux J just inside the front surface and the initial absorber number density M0. At depth z and exposure time t, Mz is the absorber density and Jz the photon flux. The reduced depth is A = ss·M0·z and the reduced exposure is S = qq·ss·J·t; m = Mz/M0 is the remaining absorber fraction and fl = Jz/J the relative flux.

The theorems check that the profiles m = exp(A)/D and fl = exp(S)/D, with D = exp(A) + exp(S) − 1, satisfy the rate equations and the boundary and initial conditions.
-/

open Real

namespace AbsorberAndPhotonFluxProfilesIn

/-- At fixed time, the photon flux profile obeys the Beer–Lambert absorption equation ∂Jz/∂z = −ss·Mz·Jz, with Mz the absorber density profile. -/
theorem photon_flux_satisfies_absorption_equation (ss qq J M0 z t Jz Mz : ℝ) (hss : 0 < ss) (hqq : 0 < qq) (hJ : 0 < J) (hM0 : 0 < M0)
    (hz : 0 < z) (ht : 0 < t) (hne : exp (ss * M0 * z) + exp (qq * ss * J * t) - 1 ≠ 0)
    (eJz : Jz = J * exp (qq * ss * J * t) / (exp (ss * M0 * z) + exp (qq * ss * J * t) - 1))
    (eMz : Mz = M0 * exp (ss * M0 * z) / (exp (ss * M0 * z) + exp (qq * ss * J * t) - 1)) :
    deriv (fun z ↦ J * exp (qq * ss * J * t) / (exp (ss * M0 * z) + exp (qq * ss * J * t) - 1)) z = (-ss) * Mz * Jz := by
  subst eMz eJz
  have hder : HasDerivAt (fun z ↦ J * exp (qq * ss * J * t) / (exp (ss * M0 * z) + exp (qq * ss * J * t) - 1)) _ z :=
    (hasDerivAt_const _ (J * exp (qq * ss * J * t))).fun_div ((((hasDerivAt_id' _).const_mul (ss * M0)).exp.add_const (exp (qq * ss * J * t))).sub_const 1) hne
  rw [hder.deriv]
  field_simp
  ring

/-- At fixed depth, the absorber density profile obeys ∂Mz/∂t = −qq·ss·Mz·Jz: it falls at the quantum yield times the rate of photon absorption per unit volume. -/
theorem absorber_density_satisfies_conversion_equation (ss qq J M0 z t Jz Mz : ℝ) (hss : 0 < ss) (hqq : 0 < qq) (hJ : 0 < J) (hM0 : 0 < M0)
    (hz : 0 < z) (ht : 0 < t) (hne : exp (ss * M0 * z) + exp (qq * ss * J * t) - 1 ≠ 0)
    (eJz : Jz = J * exp (qq * ss * J * t) / (exp (ss * M0 * z) + exp (qq * ss * J * t) - 1))
    (eMz : Mz = M0 * exp (ss * M0 * z) / (exp (ss * M0 * z) + exp (qq * ss * J * t) - 1)) :
    deriv (fun t ↦ M0 * exp (ss * M0 * z) / (exp (ss * M0 * z) + exp (qq * ss * J * t) - 1)) t = (-qq) * ss * Mz * Jz := by
  subst eMz eJz
  have hder : HasDerivAt (fun t ↦ M0 * exp (ss * M0 * z) / (exp (ss * M0 * z) + exp (qq * ss * J * t) - 1)) _ t :=
    (hasDerivAt_const _ (M0 * exp (ss * M0 * z))).fun_div ((((hasDerivAt_id' _).const_mul (qq * ss * J)).exp.const_add (exp (ss * M0 * z))).sub_const 1) hne
  rw [hder.deriv]
  field_simp
  ring

/-- At fixed reduced exposure, the derivative of the relative flux profile with respect to reduced depth is ∂fl/∂A = −m·fl. -/
theorem relative_flux_satisfies_reduced_absorption_equation (A S fl m : ℝ) (hA : 0 < A) (hS : 0 < S) (hne : exp A + exp S - 1 ≠ 0)
    (efl : fl = exp S / (exp A + exp S - 1)) (em : m = exp A / (exp A + exp S - 1)) :
    deriv (fun A ↦ exp S / (exp A + exp S - 1)) A = (-m) * fl := by
  subst em efl
  have hder : HasDerivAt (fun A ↦ exp S / (exp A + exp S - 1)) _ A :=
    (hasDerivAt_const _ (exp S)).fun_div (((hasDerivAt_id' _).exp.add_const (exp S)).sub_const 1) hne
  rw [hder.deriv]
  field_simp
  ring

/-- At fixed reduced depth, the derivative of the remaining absorber fraction with respect to reduced exposure is ∂m/∂S = −m·fl. -/
theorem absorber_fraction_satisfies_reduced_conversion_equation (A S fl m : ℝ) (hA : 0 < A) (hS : 0 < S) (hne : exp A + exp S - 1 ≠ 0)
    (efl : fl = exp S / (exp A + exp S - 1)) (em : m = exp A / (exp A + exp S - 1)) :
    deriv (fun S ↦ exp A / (exp A + exp S - 1)) S = (-m) * fl := by
  subst em efl
  have hder : HasDerivAt (fun S ↦ exp A / (exp A + exp S - 1)) _ S :=
    (hasDerivAt_const _ (exp A)).fun_div (((hasDerivAt_id' _).exp.const_add (exp A)).sub_const 1) hne
  rw [hder.deriv]
  field_simp
  ring

/-- At the front surface, A = 0, the relative flux profile equals 1 for every positive reduced exposure. -/
theorem relative_flux_is_one_at_front_surface (S : ℝ) (hS : 0 < S) (hne : exp 0 + exp S - 1 ≠ 0) :
    exp S / (exp 0 + exp S - 1) = 1 := by
  norm_num

/-- At the start of the exposure, S = 0, the remaining absorber fraction equals 1 at every positive reduced depth. -/
theorem absorber_fraction_is_one_at_zero_exposure (A : ℝ) (hA : 0 < A) (hne : exp A + exp 0 - 1 ≠ 0) :
    exp A / (exp A + exp 0 - 1) = 1 := by
  norm_num

end AbsorberAndPhotonFluxProfilesIn
